import Mathlib

/-!
# Fano form of the adsorbate contrast in scanning tunnelling microscopy

A tunnelling tip couples to a surface site and to an adsorbate orbital bonded to it. Electrons are independent, at zero temperature and small bias, and tunnelling is taken to lowest order in the tip hoppings. F is the conductance divided by that of the clean surface at the same tip position.

At the Fermi energy, w is the energy measured from the adsorbate level, v the adsorbate–site matrix element, and tt the tip–adsorbate hopping divided by the tip–site hopping. With g the retarded Green function of the clean surface site, L = v² Re g and Gm = −v² Im g. The Fano parameters are xi = (w − L)/Gm and q = (L + v·tt)/Gm; y is a positive value of q. For a semi-infinite chain as substrate, b is the nearest-neighbour hopping and x the Fermi energy minus the chain's site energy.
-/

open Real

namespace FanoFormOfTheAdsorbateContrast

/-- The conductance ratio (w + v·tt)²/((w − L)² + Gm²) equals the Fano form (xi + q)²/(xi² + 1), with xi and q written out. -/
theorem conductance_ratio_eq_fano_form (w v tt L Gm : ℝ) (hGm : 0 < Gm) (hne : (w - L) ^ 2 + Gm ^ 2 ≠ 0)
    (hne1 : ((w - L) / Gm) ^ 2 + 1 ≠ 0) :
    (w + v * tt) ^ 2 / ((w - L) ^ 2 + Gm ^ 2) = ((w - L) / Gm + (L + v * tt) / Gm) ^ 2 / (((w - L) / Gm) ^ 2 + 1) := by
  field_simp
  ring

/-- The derivative of the Fano ratio with respect to xi at fixed q is 2(xi + q)(1 − q·xi)/(xi² + 1)². -/
theorem deriv_fano_ratio_wrt_xi (q xi : ℝ) (hne : xi ^ 2 + 1 ≠ 0) (hne1 : (xi ^ 2 + 1) ^ 2 ≠ 0) :
    deriv (fun xi ↦ (xi + q) ^ 2 / (xi ^ 2 + 1)) xi = 2 * (xi + q) * (1 - q * xi) / (xi ^ 2 + 1) ^ 2 := by
  have hder : HasDerivAt (fun xi ↦ (xi + q) ^ 2 / (xi ^ 2 + 1)) _ xi :=
    (((hasDerivAt_id' _).add_const q).fun_pow 2).fun_div (((hasDerivAt_id' _).fun_pow 2).add_const 1) hne
  rw [hder.deriv]
  ring

/-- For a positive Fano parameter q = y, the conductance ratio at xi = 1/y is 1 + y². -/
theorem fano_ratio_at_inverse_q (y : ℝ) (hy : 0 < y) :
    (1 / y + y) ^ 2 / ((1 / y) ^ 2 + 1) = 1 + y ^ 2 := by
  field_simp

/-- The relative change of the conductance due to the adsorbate, F − 1, equals (q² + 2q·xi − 1)/(xi² + 1). -/
theorem fano_ratio_sub_one (q xi : ℝ) (hne : xi ^ 2 + 1 ≠ 0) :
    (xi + q) ^ 2 / (xi ^ 2 + 1) - 1 = (q ^ 2 + 2 * q * xi - 1) / (xi ^ 2 + 1) := by
  field_simp
  ring

/-- With L = v²x/(2b²) and Gm² = v⁴(4b² − x²)/(4b⁴) for the chain, the denominator (w − L)² + Gm² of the conductance ratio equals w² + v²(v² − w·x)/b². -/
theorem chain_substrate_denominator (w v x b : ℝ) (hb : 0 < b) :
    (w - v ^ 2 * x / (2 * b ^ 2)) ^ 2 + v ^ 4 * (4 * b ^ 2 - x ^ 2) / (4 * b ^ 4) = w ^ 2 + v ^ 2 * (v ^ 2 - w * x) / b ^ 2 := by
  field_simp
  ring

end FanoFormOfTheAdsorbateContrast
